import Mathlib

/-!
# Moving sheath edges in a symmetric rf discharge

A symmetric radio-frequency discharge burns between planar electrodes at x = 0 and x = D. The widths of its two sheaths oscillate half a cycle out of phase: at time t the left sheath has width s0 + a·sin(w·t) and the right one s0 + a·sin(w·t + π). Here s0 is the mean sheath width, a the amplitude and w the angular frequency. The bulk plasma lies between the two sheath edges.

Each edge acts as a hard moving wall that reflects electrons elastically. An electron arrives with speed v along the electrode normal, while the edge moves into the bulk with speed u. The electron's normal speed after the reflection is taken to be v + 2·u.
-/

open Real

namespace MovingSheathEdgesInASymmetric

/-- The distance between the left and right sheath edges is D − 2·s0 at every time t. -/
theorem bulk_length_constant (w a s0 D t : ℝ) (hw : 0 < w) (ha : 0 < a) (hs0 : 0 < s0) (hD : 0 < D) :
    D - s0 - a * sin (w * t + π) - (s0 + a * sin (w * t)) = D - 2 * s0 := by
  simp
  ring

/-- The left sheath edge, at position s0 + a·sin(w·t), moves with velocity w·a·cos(w·t). -/
theorem left_sheath_edge_velocity (w a s0 t : ℝ) (hw : 0 < w) (ha : 0 < a) (hs0 : 0 < s0) :
    deriv (fun t ↦ s0 + a * sin (w * t)) t = w * a * cos (w * t) := by
  have hder : HasDerivAt (fun t ↦ s0 + a * sin (w * t)) _ t :=
    (((hasDerivAt_id' _).const_mul w).sin.const_mul a).const_add s0
  rw [hder.deriv]
  ring

/-- When the normal speed of an electron rises from v to v + 2·u at an expanding sheath, its kinetic energy per unit mass grows by 2·u·(v + u). -/
theorem energy_gain_per_mass_at_expanding_sheath (v u : ℝ) (hv : 0 < v) (hu : 0 < u) :
    ((v + 2 * u) ^ 2 - v ^ 2) / 2 = 2 * u * (v + u) := by
  ring

end MovingSheathEdgesInASymmetric
